import Mathlib

/-!
# Stress peak in a crystallising silicon film with viscous relaxation

An amorphous silicon film, bonded to a rigid substrate and initially free of stress, crystallises with first-order rate constant k. Its in-plane stress σ relaxes with time constant τ. The biaxial modulus M, k and τ are constant, and e is the in-plane strain a free film would acquire on full transformation, negative for a contraction.

In the theorems, r = 1/(kτ), with r ≠ 1, and s = kt is the dimensionless time. The untransformed fraction is exp(−s), and yh is the scaled stress σ/(−Me) at s, given by (exp(−rs) − exp(−s))/(1 − r). The stress magnitude peaks at s = log r/(r − 1). The peak factor, which is the peak magnitude divided by M|e|, has the logarithm r log r/(1 − r).
-/

open Real

namespace StressPeakInACrystallisingSilicon

/-- The derivative of the scaled stress with respect to s equals the untransformed fraction exp(−s) minus the relaxation term r·yh. -/
theorem deriv_scaled_stress_eq_untransformed_sub_relaxation (r s yh : ℝ) (hr : 0 < r) (hs : 0 < s) (hne : 1 - r ≠ 0)
    (eyh : yh = (exp ((-r) * s) - exp (-s)) / (1 - r)) :
    deriv (fun s ↦ (exp ((-r) * s) - exp (-s)) / (1 - r)) s = exp (-s) - r * yh := by
  subst eyh
  have hder : HasDerivAt (fun s ↦ (exp ((-r) * s) - exp (-s)) / (1 - r)) _ s :=
    (((hasDerivAt_id' _).const_mul (-r)).exp.fun_sub (hasDerivAt_id' _).fun_neg.exp).div_const (1 - r)
  rw [hder.deriv]
  field_simp
  ring

/-- The ratio v of the scaled stress to the untransformed fraction has the derivative 1 + (1 − r)v with respect to s. -/
theorem deriv_stress_to_untransformed_ratio (r s yh : ℝ) (hr : 0 < r) (hs : 0 < s) (hne : 1 - r ≠ 0)
    (eyh : yh = (exp ((-r) * s) - exp (-s)) / (1 - r)) :
    deriv (fun s ↦ (exp ((-r) * s) - exp (-s)) / (1 - r) / exp (-s)) s = 1 + (1 - r) * yh / exp (-s) := by
  subst eyh
  have hder : HasDerivAt (fun s ↦ (exp ((-r) * s) - exp (-s)) / (1 - r) / exp (-s)) _ s :=
    ((((hasDerivAt_id' _).const_mul (-r)).exp.fun_sub (hasDerivAt_id' _).fun_neg.exp).div_const (1 - r)).fun_div (hasDerivAt_id' _).fun_neg.exp (by positivity)
  rw [hder.deriv]
  field_simp
  ring

/-- The logarithm of the peak factor, r log r/(1 − r), has the derivative (log r + 1 − r)/(1 − r)² with respect to r. -/
theorem deriv_log_peak_factor (r : ℝ) (hr : 0 < r) (hne : 1 - r ≠ 0) (hne1 : (1 - r) ^ 2 ≠ 0) :
    deriv (fun r ↦ r * log r / (1 - r)) r = (log r + 1 - r) / (1 - r) ^ 2 := by
  have hder : HasDerivAt (fun r ↦ r * log r / (1 - r)) _ r :=
    ((hasDerivAt_id' _).fun_mul ((hasDerivAt_id' _).log (by positivity))).fun_div ((hasDerivAt_id' _).const_sub 1) hne
  rw [hder.deriv]
  field_simp
  ring

/-- The dimensionless peak time, log r/(r − 1), has the derivative (1 − 1/r − log r)/(r − 1)² with respect to r. -/
theorem deriv_dimensionless_peak_time (r : ℝ) (hr : 0 < r) (hne : r - 1 ≠ 0) (hne1 : (r - 1) ^ 2 ≠ 0) :
    deriv (fun r ↦ log r / (r - 1)) r = (1 - 1 / r - log r) / (r - 1) ^ 2 := by
  have hder : HasDerivAt (fun r ↦ log r / (r - 1)) _ r :=
    ((hasDerivAt_id' _).log (by positivity)).fun_div ((hasDerivAt_id' _).sub_const 1) hne
  rw [hder.deriv]
  field_simp

end StressPeakInACrystallisingSilicon
